import Mathlib

/-!
# Self-heating of a metal line in lifetime tests

A current-carrying metal line in an oven at temperature z has the uniform, steady temperature Tl. Its resistance is linear in temperature, c0 + ms0·Tl, with slope ms0 and value c0 extrapolated to zero temperature. The heating above z is v times this resistance, where v is the constant thermal resistance times the current squared. At fixed current density the lifetime t is C·exp(E0/(k_B·Tl)), with activation energy E0, Boltzmann constant k_B and constant C.

To measure the heating, the line's resistance is read at low current, where it is at oven temperature: u1 in a cooler oven and u2 in a hotter one, D being the hotter oven temperature minus the cooler. Under the stress current in the cooler oven it is us. Hs is the thermal resistance times the stress current squared, as obtained from these readings.
-/

open Real

namespace SelfHeatingOfAMetalLine

/-- The line temperature (z + v·c0)/(1 − v·ms0) satisfies the heat balance: it equals the oven temperature plus v times the resistance at the line temperature itself. -/
theorem line_temperature_satisfies_heat_balance (z v c0 ms0 Tl : ℝ) (hz : 0 < z) (hv : 0 < v) (hc0 : 0 < c0) (hms0 : 0 < ms0)
    (hne : 1 - v * ms0 ≠ 0) (eTl : Tl = (z + v * c0) / (1 - v * ms0)) :
    Tl = z + v * (c0 + ms0 * Tl) := by
  subst eTl
  field_simp
  ring

/-- The slope of k_B·ln t against the reciprocal oven temperature, which is the apparent activation energy, equals the activation energy E0 times (z/Tl)²/(1 − v·ms0). -/
theorem apparent_activation_energy_from_oven_temperature (z v c0 ms0 E0 Tl : ℝ) (hz : 0 < z) (hv : 0 < v) (hc0 : 0 < c0) (hms0 : 0 < ms0)
    (hE0 : 0 < E0) (hne : 1 - v * ms0 ≠ 0) (hne1 : deriv (fun z ↦ 1 / z) z ≠ 0)
    (hne2 : (z + v * c0) / (1 - v * ms0) ≠ 0) (hne3 : Tl ≠ 0)
    (eTl : Tl = (z + v * c0) / (1 - v * ms0)) :
    deriv (fun z ↦ E0 / ((z + v * c0) / (1 - v * ms0))) z / deriv (fun z ↦ 1 / z) z = E0 * (z / Tl) ^ 2 / (1 - v * ms0) := by
  subst eTl
  have hder1 : HasDerivAt (fun z ↦ E0 / ((z + v * c0) / (1 - v * ms0))) _ z :=
    (hasDerivAt_const _ E0).fun_div (((hasDerivAt_id' _).add_const (v * c0)).div_const (1 - v * ms0)) hne2
  have hder2 : HasDerivAt (fun z ↦ 1 / z) _ z :=
    (hasDerivAt_const _ 1).fun_div (hasDerivAt_id' _) (by positivity)
  rw [hder1.deriv, hder2.deriv]
  field_simp
  ring

end SelfHeatingOfAMetalLine
